import Mathlib

/-!
# Error factors of a relaxed dose correction for backscattered electrons

In electron exposure of a pattern, backscattered electrons couple the doses of neighbouring features. The dose D is to give every straight feature edge the same deposited energy. Features are wide compared with the forward range and narrow compared with the backscatter range. The edge condition is then D + 2p·g∗(ρD) = C, with g the normalized backscatter Gaussian, ρ the local exposed area fraction and C a constant. Here p is the ratio of backscattered to forward deposited energy, and r is the upper bound of ρ.

The equation is solved by iteration, adding ω times the residual at each step. The operator u ↦ g∗(ρu) has its spectrum between 0 and r. At the spectral value s, a step multiplies the dose error by 1 − ω(1 + 2ps). The relaxation factor used here is ω = 1/(1 + pr).
-/

open Real

namespace ErrorFactorsOfARelaxedDose

/-- With the relaxation factor 1/(1 + pr), the error factor per step at s = 0 equals pr/(1 + pr). -/
theorem error_factor_at_lower_spectral_bound (p r : ℝ) (hp : 0 < p) (hr : 0 < r) :
    1 - 1 / (1 + p * r) = p * r / (1 + p * r) := by
  field_simp
  ring

/-- With the same relaxation factor, the error factor per step at s = r equals −pr/(1 + pr). -/
theorem error_factor_at_upper_spectral_bound (p r : ℝ) (hp : 0 < p) (hr : 0 < r) :
    1 - (1 + 2 * p * r) / (1 + p * r) = (-p) * r / (1 + p * r) := by
  field_simp
  ring

end ErrorFactorsOfARelaxedDose
